import Mathlib

/-!
# Mean dissolution current under random removal of a passive film

Pad asperities strip the passive film from a metal surface held at a fixed anodic potential. Contacts at each site form a Poisson process of constant rate f. A contact resets the dissolution current density to its bare value, after which it relaxes exponentially towards the lower passive value with time constant tau. The excess fraction is the current density minus its passive value, divided by the difference between the bare and passive values. Contacts begin at time zero, when every site has the excess fraction u0; mt is the mean excess fraction at time t. The symbol x stands for f · tau, the mean number of contacts at a site during one time constant. Where two regions with the same tau are compared, x is this number for the raised region and y for the recessed one.
-/

open Real

namespace MeanDissolutionCurrentUnderRandomRemoval

/-- The time derivative of the given expression for the mean excess fraction equals a gain from contacts, f · (1 − mt), minus a loss from repassivation, mt / tau. -/
theorem deriv_mean_excess_fraction_eq_contact_gain_sub_repassivation_loss (f tau t u0 mt : ℝ) (hf : 0 < f) (htau : 0 < tau) (ht : 0 < t) (hu0 : 0 < u0)
    (emt : mt = f * tau / (1 + f * tau) + (u0 - f * tau / (1 + f * tau)) * exp ((-(f + 1 / tau)) * t)) :
    deriv (fun t ↦ f * tau / (1 + f * tau) + (u0 - f * tau / (1 + f * tau)) * exp ((-(f + 1 / tau)) * t)) t = f * (1 - mt) - mt / tau := by
  subst emt
  have hder : HasDerivAt (fun t ↦ f * tau / (1 + f * tau) + (u0 - f * tau / (1 + f * tau)) * exp ((-(f + 1 / tau)) * t)) _ t :=
    (((hasDerivAt_id' _).const_mul (-(f + 1 / tau))).exp.const_mul (u0 - f * tau / (1 + f * tau))).const_add (f * tau / (1 + f * tau))
  rw [hder.deriv]
  field_simp
  ring

/-- The steady mean excess fraction x / (1 + x) equals the linear estimate x minus the correction x² / (1 + x). -/
theorem steady_excess_fraction_eq_linear_estimate_sub_correction (x : ℝ) (hx : 0 < x) :
    x / (1 + x) = x - x ^ 2 / (1 + x) := by
  field_simp
  ring

/-- In the steady state, the mean square of the excess fraction, x / (2 + x), minus the square of its mean, x / (1 + x), equals x / ((2 + x)(1 + x)²). -/
theorem excess_fraction_variance_eq (x : ℝ) (hx : 0 < x) :
    x / (2 + x) - (x / (1 + x)) ^ 2 = x / ((2 + x) * (1 + x) ^ 2) := by
  field_simp
  ring

/-- The steady mean excess fraction of the raised region minus that of the recessed region equals (x − y) / ((1 + x)(1 + y)). -/
theorem steady_excess_fraction_difference_between_regions (x y : ℝ) (hx : 0 < x) (hy : 0 < y) :
    x / (1 + x) - y / (1 + y) = (x - y) / ((1 + x) * (1 + y)) := by
  field_simp
  ring

end MeanDissolutionCurrentUnderRandomRemoval
